import Mathlib

/-!
# Threshold voltage of a fully depleted film between two gates

A uniformly doped p-type semiconductor film lies between two oxides, each with a metal gate. In this one-dimensional model the film is fully depleted, with charge density −rho, where rho is the elementary charge times the acceptor density. Mobile charge sheets at the interfaces are absent.

The film has thickness t and permittivity es; x is the distance from its front interface. The potential is zero where the hole density equals the acceptor density. Its values at the front and back surfaces are p1 and p2. E0 and Et are the fields along +x just inside the front and back interfaces.

c1 and c2 are the front and back oxide capacitances per area, f1 and f2 the flat-band voltages of the front and back gates. P is the surface potential at the onset of inversion; accumulation begins at surface potential zero. The front threshold voltage is the front-gate voltage at which the front surface potential is P.
-/

open Real

namespace ThresholdVoltageOfAFullyDepleted

/-- At the front interface, the potential profile of the depleted film takes the value p1. -/
theorem potential_at_front_interface (t es rho p1 p2 : ℝ) (ht : 0 < t) (hes : 0 < es) (hrho : 0 < rho) (hp1 : 0 < p1)
    (hp2 : 0 < p2) :
    p1 * (1 - 0 / t) + p2 * 0 / t - rho * 0 * (t - 0) / (2 * es) = p1 := by
  ring

/-- At the back interface, the potential profile of the depleted film takes the value p2. -/
theorem potential_at_back_interface (t es rho p1 p2 : ℝ) (ht : 0 < t) (hes : 0 < es) (hrho : 0 < rho) (hp1 : 0 < p1)
    (hp2 : 0 < p2) :
    p1 * (1 - t / t) + p2 * t / t - rho * t * (t - t) / (2 * es) = p2 := by
  field_simp
  ring

/-- The negative derivative of the potential with respect to x at the front interface is E0, the difference p1 − p2 divided by the thickness, plus rho·t/(2·es). -/
theorem field_at_front_interface (t es rho p1 p2 E0 : ℝ) (ht : 0 < t) (hes : 0 < es) (hrho : 0 < rho) (hp1 : 0 < p1)
    (hp2 : 0 < p2) (eE0 : E0 = (p1 - p2) / t + rho * t / (2 * es)) :
    -deriv (fun x ↦ p1 * (1 - x / t) + p2 * x / t - rho * x * (t - x) / (2 * es)) 0 = E0 := by
  subst eE0
  have hder : HasDerivAt (fun x ↦ p1 * (1 - x / t) + p2 * x / t - rho * x * (t - x) / (2 * es)) _ 0 :=
    (((((hasDerivAt_id' _).div_const t).const_sub 1).const_mul p1).fun_add (((hasDerivAt_id' _).const_mul p2).div_const t)).fun_sub ((((hasDerivAt_id' _).const_mul rho).fun_mul ((hasDerivAt_id' _).const_sub t)).div_const (2 * es))
  rw [hder.deriv]
  ring

/-- The negative derivative of the potential with respect to x at the back interface is Et, the difference p1 − p2 divided by the thickness, minus rho·t/(2·es). -/
theorem field_at_back_interface (t es rho p1 p2 Et : ℝ) (ht : 0 < t) (hes : 0 < es) (hrho : 0 < rho) (hp1 : 0 < p1)
    (hp2 : 0 < p2) (eEt : Et = (p1 - p2) / t - rho * t / (2 * es)) :
    -deriv (fun x ↦ p1 * (1 - x / t) + p2 * x / t - rho * x * (t - x) / (2 * es)) t = Et := by
  subst eEt
  have hder : HasDerivAt (fun x ↦ p1 * (1 - x / t) + p2 * x / t - rho * x * (t - x) / (2 * es)) _ t :=
    (((((hasDerivAt_id' _).div_const t).const_sub 1).const_mul p1).fun_add (((hasDerivAt_id' _).const_mul p2).div_const t)).fun_sub ((((hasDerivAt_id' _).const_mul rho).fun_mul ((hasDerivAt_id' _).const_sub t)).div_const (2 * es))
  rw [hder.deriv]
  ring

/-- With the back surface at the onset of accumulation, the front threshold voltage is f1 + (1 + es/(t·c1))·P + rho·t/(2·c1). -/
theorem front_threshold_at_back_accumulation_onset (t es rho c1 f1 P : ℝ) (ht : 0 < t) (hes : 0 < es) (hrho : 0 < rho) (hc1 : 0 < c1)
    (hf1 : 0 < f1) (hP : 0 < P) :
    f1 + P + es * ((P - 0) / t + rho * t / (2 * es)) / c1 = f1 + (1 + es / (t * c1)) * P + rho * t / (2 * c1) := by
  field_simp
  ring

/-- With the front surface at the onset of inversion and the back surface at the onset of accumulation, the back-gate voltage is f2 − P·es/(t·c2) + rho·t/(2·c2). -/
theorem back_gate_voltage_at_accumulation_onset (t es rho c2 f2 P : ℝ) (ht : 0 < t) (hes : 0 < es) (hrho : 0 < rho) (hc2 : 0 < c2)
    (hf2 : 0 < f2) (hP : 0 < P) :
    f2 + 0 - es * ((P - 0) / t - rho * t / (2 * es)) / c2 = f2 - P * es / (t * c2) + rho * t / (2 * c2) := by
  field_simp
  ring

/-- With the back surface at the onset of inversion, the front threshold voltage is f1 + P + rho·t/(2·c1). -/
theorem front_threshold_at_back_inversion_onset (t es rho c1 f1 P : ℝ) (ht : 0 < t) (hes : 0 < es) (hrho : 0 < rho) (hc1 : 0 < c1)
    (hf1 : 0 < f1) (hP : 0 < P) :
    f1 + P + es * ((P - P) / t + rho * t / (2 * es)) / c1 = f1 + P + rho * t / (2 * c1) := by
  field_simp
  ring

/-- With both surfaces at the onset of inversion, the back-gate voltage is f2 + P + rho·t/(2·c2). -/
theorem back_gate_voltage_at_inversion_onset (t es rho c2 f2 P : ℝ) (ht : 0 < t) (hes : 0 < es) (hrho : 0 < rho) (hc2 : 0 < c2)
    (hf2 : 0 < f2) (hP : 0 < P) :
    f2 + P - es * ((P - P) / t - rho * t / (2 * es)) / c2 = f2 + P + rho * t / (2 * c2) := by
  field_simp
  ring

/-- With the front surface at the onset of inversion, the derivative of the front threshold voltage with respect to p2, divided by that of the back-gate voltage, is minus the series capacitance of film and back oxide over the front-oxide capacitance. The film capacitance per area is es/t. -/
theorem front_threshold_slope_with_back_gate_voltage (t es rho p2 c1 c2 f1 f2 P : ℝ) (ht : 0 < t) (hes : 0 < es) (hrho : 0 < rho)
    (hp2 : 0 < p2) (hc1 : 0 < c1) (hc2 : 0 < c2) (hf1 : 0 < f1) (hf2 : 0 < f2) (hP : 0 < P)
    (hne : deriv (fun p2 ↦ f2 + p2 - es * ((P - p2) / t - rho * t / (2 * es)) / c2) p2 ≠ 0) :
    deriv (fun p2 ↦ f1 + P + es * ((P - p2) / t + rho * t / (2 * es)) / c1) p2 / deriv (fun p2 ↦ f2 + p2 - es * ((P - p2) / t - rho * t / (2 * es)) / c2) p2 = (-(es / t)) * c2 / (c1 * (es / t + c2)) := by
  have hder1 : HasDerivAt (fun p2 ↦ f1 + P + es * ((P - p2) / t + rho * t / (2 * es)) / c1) _ p2 :=
    ((((((hasDerivAt_id' _).const_sub P).div_const t).add_const (rho * t / (2 * es))).const_mul es).div_const c1).const_add (f1 + P)
  have hder2 : HasDerivAt (fun p2 ↦ f2 + p2 - es * ((P - p2) / t - rho * t / (2 * es)) / c2) _ p2 :=
    ((hasDerivAt_id' _).const_add f2).fun_sub ((((((hasDerivAt_id' _).const_sub P).div_const t).sub_const (rho * t / (2 * es))).const_mul es).div_const c2)
  rw [hder1.deriv, hder2.deriv]
  grind

/-- If the front surface potential is rho·t²/(2·es) and the back surface potential is zero, the field just inside the back interface is zero. -/
theorem back_field_zero_at_depletion_limit (t es rho : ℝ) (ht : 0 < t) (hes : 0 < es) (hrho : 0 < rho) :
    (rho * t ^ 2 / (2 * es) - 0) / t - rho * t / (2 * es) = 0 := by
  field_simp
  ring

end ThresholdVoltageOfAFullyDepleted
